import Mathlib

/-!
# Apparent water order in hydrogen fluoride vapour etching of an oxide

Hydrogen fluoride vapour etches an oxide that carries adsorbed water. Temperature and hydrogen fluoride pressure are fixed. Water adsorbs in equilibrium as in the Brunauer–Emmett–Teller (BET) model: independent stacks of unlimited height on equivalent sites, with the constants of liquid water above the first layer. Hydrogen fluoride does not change the uptake, and the etch rate is proportional to the number of adsorbed water molecules per site.

The symbol x is the water partial pressure divided by the saturation pressure, with 0 < x < 1. The BET constant c is the first-layer adsorption constant times the saturation pressure, divided by the first-layer desorption constant. The apparent order in water, d ln(rate)/d ln(water pressure), is ordr when written with c, and ords when written with s = √(c − 1), for c > 1.
-/

open Real

namespace ApparentWaterOrderInHydrogenFluoride

/-- The apparent order in water minus one equals a single fraction. Its numerator is x·(2(c − 1)x − (c − 2)) and its denominator is (1 − x)(1 + (c − 1)x). -/
theorem apparent_order_sub_one_eq_single_fraction (x c ordr : ℝ) (hx : 0 < x) (hc : 0 < c) (hne : 1 - x ≠ 0) (hne1 : 1 + (c - 1) * x ≠ 0)
    (hne2 : (1 - x) * (1 + (c - 1) * x) ≠ 0)
    (eordr : ordr = x / (1 - x) + 1 / (1 + (c - 1) * x)) :
    ordr - 1 = x * (2 * (c - 1) * x - (c - 2)) / ((1 - x) * (1 + (c - 1) * x)) := by
  subst eordr
  grind

/-- The derivative of the apparent order with respect to the relative pressure x is a fraction with the factored numerator (s(s + 1)x − (s − 1))·(1 + s²x + s(1 − x)). Its denominator is (1 − x)²(1 + s²x)². -/
theorem deriv_apparent_order_eq_factored_form (x s : ℝ) (hx : 0 < x) (hs : 0 < s) (hne : 1 - x ≠ 0)
    (hne1 : (1 - x) ^ 2 * (1 + s ^ 2 * x) ^ 2 ≠ 0) :
    deriv (fun x ↦ x / (1 - x) + 1 / (1 + s ^ 2 * x)) x = (s * (s + 1) * x - (s - 1)) * (1 + s ^ 2 * x + s * (1 - x)) / ((1 - x) ^ 2 * (1 + s ^ 2 * x) ^ 2) := by
  have hder : HasDerivAt (fun x ↦ x / (1 - x) + 1 / (1 + s ^ 2 * x)) _ x :=
    ((hasDerivAt_id' _).fun_div ((hasDerivAt_id' _).const_sub 1) hne).fun_add ((hasDerivAt_const _ 1).fun_div (((hasDerivAt_id' _).const_mul (s ^ 2)).const_add 1) (by positivity))
  rw [hder.deriv]
  field_simp
  ring

/-- The apparent order equals 2s/(1 + s²), which does not depend on the relative pressure, plus a fraction. The numerator of this fraction is the square of 1 + s²x − s(1 − x), and its denominator is (1 + s²)(1 − x)(1 + s²x). -/
theorem apparent_order_eq_constant_add_square_term (x s ords : ℝ) (hx : 0 < x) (hs : 0 < s) (hne : 1 - x ≠ 0)
    (hne1 : (1 + s ^ 2) * (1 - x) * (1 + s ^ 2 * x) ≠ 0)
    (eords : ords = x / (1 - x) + 1 / (1 + s ^ 2 * x)) :
    ords = 2 * s / (1 + s ^ 2) + (1 + s ^ 2 * x - s * (1 - x)) ^ 2 / ((1 + s ^ 2) * (1 - x) * (1 + s ^ 2 * x)) := by
  subst eords
  field_simp
  ring

end ApparentWaterOrderInHydrogenFluoride
